import Mathlib

/-!
# Momentum rescaling and reflection in the mapping approach to surface hopping

Classical nuclei move on the upper or lower of two adiabatic surfaces according to the sign of S_z, where S is the electronic Bloch vector. V > 0 is half the energy gap, and w is the mass-weighted momentum along the non-adiabatic coupling vector d. An energy-conserving downward hop takes w > 0 to w′ = √(w² + 4V).

Alternatively, sgn S_z is replaced by the ramp u = S_z/ε in the layer |S_z| < ε, with an energy-conserving force along d. The variable tau is the time since entry divided by ε. As ε → 0, V and g = 2|d|S_x (taken positive) become constant, and du/dtau = −g·w, dw/dtau = g·V. For entry from below (u = −1, momentum w0 < 0), the solution for u and w is taken as given: ur = −1 − g·w0·tau − g²·V·tau²/2 and wr = w0 + g·V·tau.
-/

open Real

namespace MomentumRescalingAndReflectionInThe

/-- For a downward hop with w > 0, the rescaled momentum w′ = √(w² + 4V) satisfies w′·dw′/dw = w. -/
theorem downward_hop_momentum_times_jacobian_eq_initial_momentum (V w : ℝ) (hV : 0 < V) (hw : 0 < w) :
    √(w ^ 2 + 4 * V) * deriv (fun w ↦ √(w ^ 2 + 4 * V)) w = w := by
  have hder : HasDerivAt (fun w ↦ √(w ^ 2 + 4 * V)) _ w :=
    (((hasDerivAt_id' _).fun_pow 2).add_const (4 * V)).sqrt (by positivity)
  rw [hder.deriv]
  field_simp
  ring

/-- Along the ramp solution starting at u = −1 with momentum w0, the energy wr²/2 + V·ur equals its entry value w0²/2 − V at every tau. -/
theorem ramp_solution_conserves_energy (tau w0 V g ur wr : ℝ) (hV : 0 < V) (hg : 0 < g)
    (eur : ur = (-1) - g * w0 * tau - g ^ 2 * V * tau ^ 2 / 2) (ewr : wr = w0 + g * V * tau) :
    wr ^ 2 / 2 + V * ur = w0 ^ 2 / 2 - V := by
  subst ewr eur
  ring

/-- At tau = −w0/(gV), the time at which wr vanishes, the parabola ur takes the value −1 + w0²/(2V). -/
theorem ramp_parabola_value_at_turning_time (w0 V g : ℝ) (hV : 0 < V) (hg : 0 < g) :
    (-1) - g * w0 * ((-w0) / (g * V)) - g ^ 2 * V * ((-w0) / (g * V)) ^ 2 / 2 = (-1) + w0 ^ 2 / (2 * V) := by
  field_simp
  ring

/-- At tau = −2·w0/(gV), the parabola ur takes its entry value −1. -/
theorem ramp_parabola_returns_to_entry_value (w0 V g : ℝ) (hV : 0 < V) (hg : 0 < g) :
    (-1) - g * w0 * ((-2) * w0 / (g * V)) - g ^ 2 * V * ((-2) * w0 / (g * V)) ^ 2 / 2 = -1 := by
  field_simp
  ring

/-- At tau = −2·w0/(gV), the momentum wr of the ramp solution equals −w0, the reverse of its entry value. -/
theorem ramp_momentum_reversed_at_return_time (w0 V g : ℝ) (hV : 0 < V) (hg : 0 < g) :
    w0 + g * V * ((-2) * w0 / (g * V)) = -w0 := by
  field_simp
  ring

end MomentumRescalingAndReflectionInThe
